import Mathlib

/-!
# Halogen dose and product release in a chain of first-order additions

A halogen flux strikes a clean surface. Each first-layer atom undergoes four successive first-order additions, with rate constants equal to the flux times constant cross sections a1, a2, a3, a4, and leaves at the last. The dose D counts particles arrived per unit area. The density of the release dose has the Laplace transform ∏ ai/(ai + z), with z conjugate to D; minus its logarithmic derivative at z = 0 is the mean release dose. For distinct cross sections the density is Σ wsi·ai·exp(−ai·D), with weights ws1, …, ws4 given by wsi = ∏(j≠i) aj/(aj − ai).

In a variant, the finished molecule desorbs with flux-independent rate constant kd under constant flux Fs. In a dimensionless example, x is time, 1 + sin x the flux, Dvar the dose, and pv0, pv1 the probabilities of exactly zero and one additions.
-/

open Real

namespace HalogenDoseAndProductReleaseIn

/-- For the flux 1 + sin x, with dose Dvar = x + 1 − cos x and a1 ≠ a2, the probability pv1 = a1·(exp(−a1·Dvar) − exp(−a2·Dvar))/(a2 − a1) has the time derivative (1 + sin x)·(a1·pv0 − a2·pv1), where pv0 = exp(−a1·Dvar). -/
theorem one_addition_probability_obeys_rate_equation_for_sinusoidal_flux (x a1 a2 Dvar pv0 pv1 : ℝ) (hx : 0 < x) (ha1 : 0 < a1) (ha2 : 0 < a2) (hne : a2 - a1 ≠ 0)
    (eDvar : Dvar = x + 1 - cos x) (epv0 : pv0 = exp ((-a1) * Dvar))
    (epv1 : pv1 = a1 * (exp ((-a1) * Dvar) - exp ((-a2) * Dvar)) / (a2 - a1)) :
    deriv (fun x ↦ a1 * (exp ((-a1) * (x + 1 - cos x)) - exp ((-a2) * (x + 1 - cos x))) / (a2 - a1)) x = (1 + sin x) * (a1 * pv0 - a2 * pv1) := by
  subst epv1 epv0 eDvar
  have hder : HasDerivAt (fun x ↦ a1 * (exp ((-a1) * (x + 1 - cos x)) - exp ((-a2) * (x + 1 - cos x))) / (a2 - a1)) _ x :=
    ((((((hasDerivAt_id' _).add_const 1).fun_sub (hasDerivAt_id' _).cos).const_mul (-a1)).exp.fun_sub ((((hasDerivAt_id' _).add_const 1).fun_sub (hasDerivAt_id' _).cos).const_mul (-a2)).exp).const_mul a1).div_const (a2 - a1)
  rw [hder.deriv]
  field_simp
  ring

/-- For the four-step chain, minus the logarithmic derivative of the Laplace transform at z = 0, which gives the mean release dose, equals the sum of the reciprocal cross sections. -/
theorem mean_release_dose_from_laplace_transform (a1 a2 a3 a4 : ℝ) (ha1 : 0 < a1) (ha2 : 0 < a2) (ha3 : 0 < a3) (ha4 : 0 < a4)
    (hne : (a1 + 0) * (a2 + 0) * (a3 + 0) * (a4 + 0) ≠ 0) :
    -deriv (fun z ↦ log (a1 * a2 * a3 * a4 / ((a1 + z) * (a2 + z) * (a3 + z) * (a4 + z)))) 0 = 1 / a1 + 1 / a2 + 1 / a3 + 1 / a4 := by
  have hder : HasDerivAt (fun z ↦ log (a1 * a2 * a3 * a4 / ((a1 + z) * (a2 + z) * (a3 + z) * (a4 + z)))) _ 0 :=
    ((hasDerivAt_const _ (a1 * a2 * a3 * a4)).fun_div (((((hasDerivAt_id' _).const_add a1).fun_mul ((hasDerivAt_id' _).const_add a2)).fun_mul ((hasDerivAt_id' _).const_add a3)).fun_mul ((hasDerivAt_id' _).const_add a4)) (by positivity)).log (by positivity)
  rw [hder.deriv]
  field_simp
  ring

/-- For four distinct positive cross sections, the weights of the exponentials in the release curve add up to 1. -/
theorem release_weights_sum_to_one (a1 a2 a3 a4 ws1 ws2 ws3 ws4 : ℝ) (ha1 : 0 < a1) (ha2 : 0 < a2) (ha3 : 0 < a3)
    (ha4 : 0 < a4) (hne : (a2 - a1) * (a3 - a1) * (a4 - a1) ≠ 0)
    (hne1 : (a1 - a2) * (a3 - a2) * (a4 - a2) ≠ 0)
    (hne2 : (a1 - a3) * (a2 - a3) * (a4 - a3) ≠ 0)
    (hne3 : (a1 - a4) * (a2 - a4) * (a3 - a4) ≠ 0)
    (ews1 : ws1 = a2 * a3 * a4 / ((a2 - a1) * (a3 - a1) * (a4 - a1)))
    (ews2 : ws2 = a1 * a3 * a4 / ((a1 - a2) * (a3 - a2) * (a4 - a2)))
    (ews3 : ws3 = a1 * a2 * a4 / ((a1 - a3) * (a2 - a3) * (a4 - a3)))
    (ews4 : ws4 = a1 * a2 * a3 / ((a1 - a4) * (a2 - a4) * (a3 - a4))) :
    ws1 + ws2 + ws3 + ws4 = 1 := by
  subst ews4 ews3 ews2 ews1
  grind

/-- For four distinct positive cross sections, the first two terms of Σ wsi·ai cancel the last two. -/
theorem weighted_sum_of_cross_sections_vanishes (a1 a2 a3 a4 ws1 ws2 ws3 ws4 : ℝ) (ha1 : 0 < a1) (ha2 : 0 < a2) (ha3 : 0 < a3)
    (ha4 : 0 < a4) (hne : (a2 - a1) * (a3 - a1) * (a4 - a1) ≠ 0)
    (hne1 : (a1 - a2) * (a3 - a2) * (a4 - a2) ≠ 0)
    (hne2 : (a1 - a3) * (a2 - a3) * (a4 - a3) ≠ 0)
    (hne3 : (a1 - a4) * (a2 - a4) * (a3 - a4) ≠ 0)
    (ews1 : ws1 = a2 * a3 * a4 / ((a2 - a1) * (a3 - a1) * (a4 - a1)))
    (ews2 : ws2 = a1 * a3 * a4 / ((a1 - a2) * (a3 - a2) * (a4 - a2)))
    (ews3 : ws3 = a1 * a2 * a4 / ((a1 - a3) * (a2 - a3) * (a4 - a3)))
    (ews4 : ws4 = a1 * a2 * a3 / ((a1 - a4) * (a2 - a4) * (a3 - a4))) :
    ws1 * a1 + ws2 * a2 = -(ws3 * a3 + ws4 * a4) := by
  subst ews4 ews3 ews2 ews1
  grind

/-- For four distinct positive cross sections, the first two terms of Σ wsi·ai² cancel the last two. -/
theorem weighted_sum_of_squared_cross_sections_vanishes (a1 a2 a3 a4 ws1 ws2 ws3 ws4 : ℝ) (ha1 : 0 < a1) (ha2 : 0 < a2) (ha3 : 0 < a3)
    (ha4 : 0 < a4) (hne : (a2 - a1) * (a3 - a1) * (a4 - a1) ≠ 0)
    (hne1 : (a1 - a2) * (a3 - a2) * (a4 - a2) ≠ 0)
    (hne2 : (a1 - a3) * (a2 - a3) * (a4 - a3) ≠ 0)
    (hne3 : (a1 - a4) * (a2 - a4) * (a3 - a4) ≠ 0)
    (ews1 : ws1 = a2 * a3 * a4 / ((a2 - a1) * (a3 - a1) * (a4 - a1)))
    (ews2 : ws2 = a1 * a3 * a4 / ((a1 - a2) * (a3 - a2) * (a4 - a2)))
    (ews3 : ws3 = a1 * a2 * a4 / ((a1 - a3) * (a2 - a3) * (a4 - a3)))
    (ews4 : ws4 = a1 * a2 * a3 / ((a1 - a4) * (a2 - a4) * (a3 - a4))) :
    ws1 * a1 ^ 2 + ws2 * a2 ^ 2 = -(ws3 * a3 ^ 2 + ws4 * a4 ^ 2) := by
  subst ews4 ews3 ews2 ews1
  grind

/-- For four distinct positive cross sections, the first two terms of Σ wsi·ai³ cancel the last two. -/
theorem weighted_sum_of_cubed_cross_sections_vanishes (a1 a2 a3 a4 ws1 ws2 ws3 ws4 : ℝ) (ha1 : 0 < a1) (ha2 : 0 < a2) (ha3 : 0 < a3)
    (ha4 : 0 < a4) (hne : (a2 - a1) * (a3 - a1) * (a4 - a1) ≠ 0)
    (hne1 : (a1 - a2) * (a3 - a2) * (a4 - a2) ≠ 0)
    (hne2 : (a1 - a3) * (a2 - a3) * (a4 - a3) ≠ 0)
    (hne3 : (a1 - a4) * (a2 - a4) * (a3 - a4) ≠ 0)
    (ews1 : ws1 = a2 * a3 * a4 / ((a2 - a1) * (a3 - a1) * (a4 - a1)))
    (ews2 : ws2 = a1 * a3 * a4 / ((a1 - a2) * (a3 - a2) * (a4 - a2)))
    (ews3 : ws3 = a1 * a2 * a4 / ((a1 - a3) * (a2 - a3) * (a4 - a3)))
    (ews4 : ws4 = a1 * a2 * a3 / ((a1 - a4) * (a2 - a4) * (a3 - a4))) :
    ws1 * a1 ^ 3 + ws2 * a2 ^ 3 = -(ws3 * a3 ^ 3 + ws4 * a4 ^ 3) := by
  subst ews4 ews3 ews2 ews1
  grind

/-- With desorption as a fifth step of effective cross section kd/Fs, minus the logarithmic derivative of the Laplace transform at z = 0 equals 1/a1 + 1/a2 + 1/a3 + 1/a4 + Fs/kd. -/
theorem mean_release_dose_with_desorption_from_laplace_transform (a1 a2 a3 a4 kd Fs : ℝ) (ha1 : 0 < a1) (ha2 : 0 < a2) (ha3 : 0 < a3) (ha4 : 0 < a4)
    (hkd : 0 < kd) (hFs : 0 < Fs) (hne : kd / Fs + 0 ≠ 0)
    (hne1 : (a1 + 0) * (a2 + 0) * (a3 + 0) * (a4 + 0) ≠ 0) :
    -deriv (fun z ↦ log (a1 * a2 * a3 * a4 / ((a1 + z) * (a2 + z) * (a3 + z) * (a4 + z)) * (kd / Fs) / (kd / Fs + z))) 0 = 1 / a1 + 1 / a2 + 1 / a3 + 1 / a4 + Fs / kd := by
  have hder : HasDerivAt (fun z ↦ log (a1 * a2 * a3 * a4 / ((a1 + z) * (a2 + z) * (a3 + z) * (a4 + z)) * (kd / Fs) / (kd / Fs + z))) _ 0 :=
    ((((hasDerivAt_const _ (a1 * a2 * a3 * a4)).fun_div (((((hasDerivAt_id' _).const_add a1).fun_mul ((hasDerivAt_id' _).const_add a2)).fun_mul ((hasDerivAt_id' _).const_add a3)).fun_mul ((hasDerivAt_id' _).const_add a4)) (by positivity)).mul_const (kd / Fs)).fun_div ((hasDerivAt_id' _).const_add (kd / Fs)) (by positivity)).log (by positivity)
  rw [hder.deriv]
  field_simp
  ring

end HalogenDoseAndProductReleaseIn
